import Mathlib

/-!
# Ammonia cracking and InN activity in the vapour-phase growth of InGaN

An InₓGa₁₋ₓN alloy grows from ammonia and traces of In and Ga in an inert N₂ carrier, with no H₂ fed. Part of the ammonia cracks before reaching the surface: NH₃ → ½ N₂ + 3/2 H₂. Depositing one metal atom consumes one NH₃ and releases 3/2 H₂. In the gas balances, ys is the mole fraction of ammonia in the input, ds the fraction of it that cracks, and ss the combined input mole fraction of In and Ga.

The alloy is taken as a regular solution with molar excess Gibbs energy Ωx(1−x). Here ws = Ω/RT, with R the gas constant and T the temperature; nA and nB are the amounts of InN and GaN, and xs is the InN mole fraction x. The InN activity is xs·exp(ws·(1−xs)²). All variables are positive.
-/

open Real

namespace AmmoniaCrackingAndInnActivityIn

/-- Per mole of input gas, with the trace metals neglected, the carrier, the uncracked ammonia and the N₂ and H₂ from cracking add up to 1 + ds·ys moles. -/
theorem total_gas_moles_after_cracking (ys ds : ℝ) (hys : 0 < ys) (hds : 0 < ds) :
    1 - ys + (1 - ds) * ys + ds * ys / 2 + 3 * ds * ys / 2 = 1 + ds * ys := by
  ring

/-- The derivative of the alloy's total excess Gibbs energy in units of RT, ws·nA·nB/(nA + nB), with respect to the InN amount nA at fixed nB and ws is ws·(1 − x)², where x = nA/(nA + nB). -/
theorem excess_chemical_potential_of_indium_nitride (ws nA nB : ℝ) (hws : 0 < ws) (hnA : 0 < nA) (hnB : 0 < nB) :
    deriv (fun nA ↦ ws * nA * nB / (nA + nB)) nA = ws * (1 - nA / (nA + nB)) ^ 2 := by
  have hder : HasDerivAt (fun nA ↦ ws * nA * nB / (nA + nB)) _ nA :=
    (((hasDerivAt_id' _).const_mul ws).mul_const nB).fun_div ((hasDerivAt_id' _).add_const nB) (by positivity)
  rw [hder.deriv]
  field_simp
  ring

/-- At fixed ws, the derivative of the logarithm of the InN activity with respect to the InN mole fraction xs is (1 − 2·ws·xs·(1 − xs))/xs. -/
theorem composition_derivative_of_log_activity (ws xs : ℝ) (hws : 0 < ws) (hxs : 0 < xs) :
    deriv (fun xs ↦ log (xs * exp (ws * (1 - xs) ^ 2))) xs = (1 - 2 * ws * xs * (1 - xs)) / xs := by
  have hder : HasDerivAt (fun xs ↦ log (xs * exp (ws * (1 - xs) ^ 2))) _ xs :=
    ((hasDerivAt_id' _).fun_mul ((((hasDerivAt_id' _).const_sub 1).fun_pow 2).const_mul ws).exp).log (by positivity)
  rw [hder.deriv]
  field_simp
  ring

/-- Per mole of input gas, if all the metal is deposited, the carrier, the remaining ammonia, the N₂ from cracking and the H₂ from cracking and deposition add up to 1 + ds·ys − ss/2 moles. -/
theorem total_gas_moles_after_cracking_and_full_deposition (ys ss ds : ℝ) (hys : 0 < ys) (hss : 0 < ss) (hds : 0 < ds) :
    1 - ys - ss + ((1 - ds) * ys - ss) + ds * ys / 2 + 3 * (ds * ys + ss) / 2 = 1 + ds * ys - ss / 2 := by
  ring

end AmmoniaCrackingAndInnActivityIn
